import Mathlib

/-!
# Nucleation barrier of a droplet in a supersaturated vapor

A spherical liquid droplet forms in a supersaturated vapor of a single condensable species, at fixed temperature and total gas pressure. The liquid is incompressible, with molecular volume v and constant surface tension g. The chemical potential per molecule of the vapor minus that of the bulk liquid under the total gas pressure is d. All three quantities are positive. A droplet of radius r has the free energy of formation 4πgr² − 4πdr³/(3v). The critical droplet has radius rc, contains nc molecules and has the nucleation barrier Wc. The formulas rc = 2gv/d, nc = 32πg³v²/(3d³) and Wc = 16πg³v²/(3d²) enter as premises.
-/

open Real

namespace NucleationBarrierOfADropletIn

/-- The free energy of formation of a droplet, evaluated at the critical radius rc, equals the barrier Wc. -/
theorem formation_energy_at_critical_radius_eq_barrier (g v d Wc rc : ℝ) (hg : 0 < g) (hv : 0 < v) (hd : 0 < d)
    (eWc : Wc = 16 * π * g ^ 3 * v ^ 2 / (3 * d ^ 2)) (erc : rc = 2 * g * v / d) :
    4 * π * g * rc ^ 2 - 4 * π * d * rc ^ 3 / (3 * v) = Wc := by
  subst erc eWc
  field_simp
  ring

/-- The barrier Wc is half the product of the number of molecules nc in the critical droplet and the chemical potential difference d. -/
theorem barrier_eq_half_molecule_number_times_potential_difference (g v d Wc nc : ℝ) (hg : 0 < g) (hv : 0 < v) (hd : 0 < d)
    (eWc : Wc = 16 * π * g ^ 3 * v ^ 2 / (3 * d ^ 2))
    (enc : nc = 32 * π * g ^ 3 * v ^ 2 / (3 * d ^ 3)) :
    nc * d / 2 = Wc := by
  subst enc eWc
  field_simp
  ring

end NucleationBarrierOfADropletIn
